import Mathlib

/-!
# Dispersion attraction of NH₃ to TiN: the coefficient C₃ and the interband strength in terms of surface mode energies

A model NH₃ molecule at distance z from a conducting half-space representing TiN has the nonretarded, zero-temperature dispersion energy −C₃/z³. At imaginary energy ix, the molecule has polarisability volume α₀a²/(a² + x²), with excitation energy a. The solid has ε = 1 + Eₚ²/x² + fw²/(w² + x²), with Drude energy Eₚ, interband energy w and interband strength f. Its lower and upper surface modes (ε = −1) have energies u and v.

Two results of this model are taken as given. The mode condition yields f = 2(w² − u²)(v² − w²)/w⁴, whose derivatives enter the error of f. The Lifshitz formula yields 8C₃/α₀ = a(B1·u/(a + u) + B2·v/(a + v)), where B1 = (w² − u²)/(v² − u²) and B2 = (v² − w²)/(v² − u²) are the mode weights. The symbol ms abbreviates ((u + v)² − uv − w²)/(u + v).
-/

open Real

namespace DispersionAttractionOfNhToTin

/-- For positive energies and distinct surface modes, the weighted sum over the two modes that gives 8C₃/α₀ equals a(ms·a + uv)/((a + u)(a + v)). -/
theorem dispersion_mode_sum_as_single_fraction (a u v w B1 B2 ms : ℝ) (ha : 0 < a) (hu : 0 < u) (hv : 0 < v) (hw : 0 < w)
    (hne : v ^ 2 - u ^ 2 ≠ 0) (eB1 : B1 = (w ^ 2 - u ^ 2) / (v ^ 2 - u ^ 2))
    (eB2 : B2 = (v ^ 2 - w ^ 2) / (v ^ 2 - u ^ 2))
    (ems : ms = ((u + v) ^ 2 - u * v - w ^ 2) / (u + v)) :
    a * (B1 * u / (a + u) + B2 * v / (a + v)) = a * (ms * a + u * v) / ((a + u) * (a + v)) := by
  subst ems eB2 eB1
  field_simp
  ring

/-- At fixed v and w, the derivative of the interband strength f = 2(w² − u²)(v² − w²)/w⁴ with respect to the lower surface mode energy u is −4u(v² − w²)/w⁴. -/
theorem interband_strength_deriv_lower_mode_energy (u v w : ℝ) (hu : 0 < u) (hv : 0 < v) (hw : 0 < w) :
    deriv (fun u ↦ 2 * (w ^ 2 - u ^ 2) * (v ^ 2 - w ^ 2) / w ^ 4) u = (-4) * u * (v ^ 2 - w ^ 2) / w ^ 4 := by
  have hder : HasDerivAt (fun u ↦ 2 * (w ^ 2 - u ^ 2) * (v ^ 2 - w ^ 2) / w ^ 4) _ u :=
    (((((hasDerivAt_id' _).fun_pow 2).const_sub (w ^ 2)).const_mul 2).mul_const (v ^ 2 - w ^ 2)).div_const (w ^ 4)
  rw [hder.deriv]
  ring

/-- At fixed u and w, the derivative of the interband strength f = 2(w² − u²)(v² − w²)/w⁴ with respect to the upper surface mode energy v is 4v(w² − u²)/w⁴. -/
theorem interband_strength_deriv_upper_mode_energy (u v w : ℝ) (hu : 0 < u) (hv : 0 < v) (hw : 0 < w) :
    deriv (fun v ↦ 2 * (w ^ 2 - u ^ 2) * (v ^ 2 - w ^ 2) / w ^ 4) v = 4 * v * (w ^ 2 - u ^ 2) / w ^ 4 := by
  have hder : HasDerivAt (fun v ↦ 2 * (w ^ 2 - u ^ 2) * (v ^ 2 - w ^ 2) / w ^ 4) _ v :=
    ((((hasDerivAt_id' _).fun_pow 2).sub_const (w ^ 2)).const_mul (2 * (w ^ 2 - u ^ 2))).div_const (w ^ 4)
  rw [hder.deriv]
  ring

end DispersionAttractionOfNhToTin
